import Mathlib

/-!
# Fowler–Guggenheim isotherm: pair counting and slope

Metal-precursor fragments replace hydroxyls on a silica surface, treated as a lattice gas. Only neighbouring pairs of fragments interact, with energy w < 0 per pair.

On a closed ring of four sites, n1 to n4 are the occupations in ring order: 1 for a fragment, 0 for a hydroxyl.

For a large surface with z nearest neighbours per site, th is the coverage, the fraction of sites that carry a fragment, and a = z|w|/(kT), with k the Boltzmann constant and T the temperature. Random mixing is assumed, which gives the Fowler–Guggenheim isotherm ln(Kp) = ln(th/(1 − th)) − a·th. Here p is the precursor pressure and K does not depend on the coverage.
-/

open Real

namespace FowlerGuggenheimIsothermPairCountingAnd

/-- On a closed ring of four sites, the number of neighbouring fragment pairs equals four, minus twice the number of hydroxyls, plus the number of neighbouring hydroxyl pairs. -/
theorem fragment_pairs_from_hydroxyl_pairs_on_four_ring (n1 n2 n3 n4 : ℝ) :
    n1 * n2 + n2 * n3 + n3 * n4 + n4 * n1 = 4 - 2 * (1 - n1 + (1 - n2) + (1 - n3) + (1 - n4)) + (1 - n1) * (1 - n2) + (1 - n2) * (1 - n3) + (1 - n3) * (1 - n4) + (1 - n4) * (1 - n1) := by
  ring

/-- Along the Fowler–Guggenheim isotherm with attraction between fragments, the derivative of ln(Kp) with respect to the coverage th is 1/(th(1 − th)) − a. -/
theorem deriv_log_pressure_wrt_coverage (th a : ℝ) (hth : 0 < th) (ha : 0 < a) (hne : 1 - th ≠ 0) (hne1 : th * (1 - th) ≠ 0) :
    deriv (fun th ↦ log (th / (1 - th)) - a * th) th = 1 / (th * (1 - th)) - a := by
  have hder : HasDerivAt (fun th ↦ log (th / (1 - th)) - a * th) _ th :=
    (((hasDerivAt_id' _).fun_div ((hasDerivAt_id' _).const_sub 1) hne).log (by positivity)).fun_sub ((hasDerivAt_id' _).const_mul a)
  rw [hder.deriv]
  field_simp
  ring

end FowlerGuggenheimIsothermPairCountingAnd
